import Mathlib

/-!
# Oscillating part of an atomic row potential: a two-harmonic example

A channelled ion passes a straight row of identical, equally spaced atoms. The row potential is its mean along the row plus an oscillating part. The ion's modified transverse energy involves A and S, the first and second zero-mean integrals of this part along the row, with S taken midway between atoms.

Here x and y are transverse coordinates and z runs along the row, in units where the spacing is 2π, so an atom lies at z = 0 and a midpoint at z = π. Only two harmonics are kept: the oscillating part is Vt = 2 Va cos z + 2 Vb cos 2z. The Fourier coefficients Va = xy² and Vb = x² + y are sample polynomials, not derived from an atomic potential. Aosc = 2 Va sin z + Vb sin 2z is A, and S = −2 Va cos z − (Vb/2) cos 2z appears written out.
-/

open Real

namespace OscillatingPartOfAnAtomicRow

/-- In the two-harmonic example, the z derivative of A = 2 Va sin z + Vb sin 2z is the oscillating potential Vt. -/
theorem deriv_first_integral_eq_oscillating_potential (x y z Va Vb Vt : ℝ) (eVa : Va = x * y ^ 2) (eVb : Vb = x ^ 2 + y)
    (eVt : Vt = 2 * Va * cos z + 2 * Vb * cos (2 * z)) :
    deriv (fun z ↦ 2 * (x * y ^ 2) * sin z + (x ^ 2 + y) * sin (2 * z)) z = Vt := by
  subst eVt eVb eVa
  have hder : HasDerivAt (fun z ↦ 2 * (x * y ^ 2) * sin z + (x ^ 2 + y) * sin (2 * z)) _ z :=
    ((hasDerivAt_id' _).sin.const_mul (2 * (x * y ^ 2))).fun_add (((hasDerivAt_id' _).const_mul 2).sin.const_mul (x ^ 2 + y))
  rw [hder.deriv]
  ring

/-- In the two-harmonic example, the z derivative of S = −2 Va cos z − (Vb/2) cos 2z is Aosc. -/
theorem deriv_second_integral_eq_first_integral (x y z Va Vb Aosc : ℝ) (eVa : Va = x * y ^ 2) (eVb : Vb = x ^ 2 + y)
    (eAosc : Aosc = 2 * Va * sin z + Vb * sin (2 * z)) :
    deriv (fun z ↦ (-2) * (x * y ^ 2) * cos z - (x ^ 2 + y) * cos (2 * z) / 2) z = Aosc := by
  subst eAosc eVb eVa
  have hder : HasDerivAt (fun z ↦ (-2) * (x * y ^ 2) * cos z - (x ^ 2 + y) * cos (2 * z) / 2) _ z :=
    ((hasDerivAt_id' _).cos.const_mul ((-2) * (x * y ^ 2))).fun_sub ((((hasDerivAt_id' _).const_mul 2).cos.const_mul (x ^ 2 + y)).div_const 2)
  rw [hder.deriv]
  ring

/-- In the two-harmonic example, S takes the value 2(Va − Vb/4) at the midpoint z = π. -/
theorem second_integral_at_midpoint (x y Va Vb : ℝ) (eVa : Va = x * y ^ 2) (eVb : Vb = x ^ 2 + y) :
    (-2) * (x * y ^ 2) * cos π - (x ^ 2 + y) * cos (2 * π) / 2 = 2 * (Va - Vb / 4) := by
  subst eVb eVa
  simp
  ring

end OscillatingPartOfAnAtomicRow
